import Mathlib

/-!
# Steady solute profiles at a moving grain boundary

A flat grain boundary moves at constant speed v through a crystal with a dilute solute of uniform diffusivity D. The solute profile is steady in the frame of the boundary, and its flux is diffusion plus drift in the interaction energy. Positions are measured from the boundary, positive ahead.

For a weak periodic energy, ε cos(k x) in units of the thermal energy, x is the position and k the wave number. The solute fraction is its mean times 1 + ε f, to first order in ε.

For an attractive triangular well of half-width δ, X is the position divided by δ, q the well depth divided by the thermal energy, and z = vδ/D. The solute fraction divided by its far-field value is yb behind the centre (−1 ≤ X ≤ 0), y0 at the centre and ya ahead of it (0 ≤ X ≤ 1).
-/

open Real

namespace SteadySoluteProfilesAtAMoving

/-- For a weak periodic interaction energy, the given first-order solute profile f satisfies the steady drift-diffusion equation D f′ + v f = D k sin(k x). -/
theorem harmonic_profile_satisfies_first_order_transport_equation (x k D v f : ℝ) (hx : 0 < x) (hk : 0 < k) (hD : 0 < D) (hv : 0 < v)
    (ef : f = (v * D * k * sin (k * x) - D ^ 2 * k ^ 2 * cos (k * x)) / (v ^ 2 + D ^ 2 * k ^ 2)) :
    D * deriv (fun x ↦ (v * D * k * sin (k * x) - D ^ 2 * k ^ 2 * cos (k * x)) / (v ^ 2 + D ^ 2 * k ^ 2)) x + v * f = D * k * sin (k * x) := by
  subst ef
  have hder : HasDerivAt (fun x ↦ (v * D * k * sin (k * x) - D ^ 2 * k ^ 2 * cos (k * x)) / (v ^ 2 + D ^ 2 * k ^ 2)) _ x :=
    ((((hasDerivAt_id' _).const_mul k).sin.const_mul (v * D * k)).fun_sub (((hasDerivAt_id' _).const_mul k).cos.const_mul (D ^ 2 * k ^ 2))).div_const (v ^ 2 + D ^ 2 * k ^ 2)
  rw [hder.deriv]
  field_simp
  ring

/-- Behind the centre of the triangular well, the given solute profile satisfies the steady drift-diffusion equation dyb/dX = q yb − z (yb − 1), provided z ≠ q. -/
theorem triangular_well_profile_behind_centre_satisfies_transport_equation (q z X yb : ℝ) (hq : 0 < q) (hz : 0 < z) (hne : z - q ≠ 0)
    (eyb : yb = (z - q * exp ((q - z) * (1 + X))) / (z - q)) :
    deriv (fun X ↦ (z - q * exp ((q - z) * (1 + X))) / (z - q)) X = q * yb - z * (yb - 1) := by
  subst eyb
  have hder : HasDerivAt (fun X ↦ (z - q * exp ((q - z) * (1 + X))) / (z - q)) _ X :=
    (((((hasDerivAt_id' _).const_add 1).const_mul (q - z)).exp.const_mul q).const_sub z).div_const (z - q)
  rw [hder.deriv]
  field_simp
  ring

/-- Ahead of the centre of the triangular well, the given solute profile satisfies the steady drift-diffusion equation dya/dX = −q ya − z (ya − 1), provided z ≠ q. -/
theorem triangular_well_profile_ahead_of_centre_satisfies_transport_equation (q z X y0 ya : ℝ) (hq : 0 < q) (hz : 0 < z) (hne : z - q ≠ 0)
    (ey0 : y0 = (z - q * exp ((q - z) * (1 + 0))) / (z - q))
    (eya : ya = z / (z + q) + (y0 - z / (z + q)) * exp ((-(z + q)) * X)) :
    deriv (fun X ↦ z / (z + q) + ((z - q * exp ((q - z) * (1 + 0))) / (z - q) - z / (z + q)) * exp ((-(z + q)) * X)) X = (-q) * ya - z * (ya - 1) := by
  subst eya ey0
  have hder : HasDerivAt (fun X ↦ z / (z + q) + ((z - q * exp ((q - z) * (1 + 0))) / (z - q) - z / (z + q)) * exp ((-(z + q)) * X)) _ X :=
    (((hasDerivAt_id' _).const_mul (-(z + q))).exp.const_mul ((z - q * exp ((q - z) * (1 + 0))) / (z - q) - z / (z + q))).const_add (z / (z + q))
  rw [hder.deriv]
  field_simp
  ring

end SteadySoluteProfilesAtAMoving
